import Mathlib

/-!
# Area gain of a sinusoidal interface: the local area factor and its second-order remainder

Copper and a dielectric are bonded along the surface h(x) = A sin(2πx/L), with amplitude A and wavelength L. Separation follows this surface and costs a constant work W per unit true area, with no other energy sink. The work per unit projected area is then W times the mean of the local area factor w = √(1 + u), the ratio of true to projected area, where u = w² − 1 is the square of the local slope.

In the theorems, sv is the largest slope 2πA/L, phi is the phase 2πx/L, and w is the local area factor, which for this profile equals √(1 + sv² cos²(phi)). To second order in the slope, w is approximated by 1 + u/2. The remainder, by which this approximation exceeds w, is 1 + u/2 − w = (w − 1)²/2.
-/

open Real

namespace AreaGainOfASinusoidalInterface

/-- At a fixed positive phase phi and for sv > 0, the derivative of the local area factor √(1 + sv² cos²(phi)) with respect to the largest slope sv is sv cos²(phi) / √(1 + sv² cos²(phi)). -/
theorem local_area_factor_deriv_wrt_max_slope (phi sv : ℝ) (hphi : 0 < phi) (hsv : 0 < sv) (hne : √(1 + sv ^ 2 * (cos phi) ^ 2) ≠ 0) :
    deriv (fun sv ↦ √(1 + sv ^ 2 * (cos phi) ^ 2)) sv = sv * (cos phi) ^ 2 / √(1 + sv ^ 2 * (cos phi) ^ 2) := by
  have hder : HasDerivAt (fun sv ↦ √(1 + sv ^ 2 * (cos phi) ^ 2)) _ sv :=
    ((((hasDerivAt_id' _).fun_pow 2).mul_const ((cos phi) ^ 2)).const_add 1).sqrt (by positivity)
  rw [hder.deriv]
  ring

/-- For w > 0 and with the squared slope u = w² − 1, the difference between u²/8 and the remainder (w − 1)²/2 factorizes as (w − 1)³(w + 3)/8. -/
theorem quartic_slope_term_minus_remainder_factorization (w : ℝ) (hw : 0 < w) :
    (w ^ 2 - 1) ^ 2 / 8 - (w - 1) ^ 2 / 2 = (w - 1) ^ 3 * (w + 3) / 8 := by
  ring

/-- For w > 0, the factorized difference (w − 1)³(w + 3)/8 equals u³/8 times 1/(w + 1)² + 2/(w + 1)³, where u = w² − 1 is the squared slope. -/
theorem factorized_difference_in_terms_of_squared_slope_cubed (w : ℝ) (hw : 0 < w) :
    (w - 1) ^ 3 * (w + 3) / 8 = (w ^ 2 - 1) ^ 3 / 8 * (1 / (w + 1) ^ 2 + 2 / (w + 1) ^ 3) := by
  field_simp
  ring

end AreaGainOfASinusoidalInterface
